import Mathlib

/-!
# The BBK integrator for Langevin dynamics: free particle and harmonic oscillator

The Brünger–Brooks–Karplus (BBK) scheme integrates the Langevin equation with mass ms, friction coefficient gs (an inverse time), thermal energy kT and time step hs. Derivatives become central differences, and white noise becomes a random force R of variance 2·ms·gs·kT/hs. The previous, current and next positions are xm, x0 and xp. With g = gs·hs/2, the recurrence is

(1+g)·xp = 2·x0 − (1−g)·xm + hs²·f0/ms,

where f0 is the total current force, including R; xnext is its solution for xp. For a free particle, a = (1−g)/(1+g) is the damping factor per step of the half-step velocity (xp−x0)/hs. For a harmonic oscillator of angular frequency ws, W = ws·hs. In the oscillator's energy balance, f0 is R alone, xh is the next position under the total force f0 − ms·ws²·x0, and vh = (xh−xm)/(2·hs) is the central-difference velocity.
-/

open Real

namespace TheBbkIntegratorForLangevinDynamics

/-- The residual (left side minus right side) of the central-difference Langevin equation, multiplied by hs²/ms, equals the residual of the BBK recurrence. -/
theorem central_difference_residual_eq_bbk_residual (hs ms gs xm x0 xp f0 : ℝ) (hhs : 0 < hs) (hms : 0 < ms) (hgs : 0 < gs) :
    hs ^ 2 / ms * (ms * (xp - 2 * x0 + xm) / hs ^ 2 + ms * gs * (xp - xm) / (2 * hs) - f0) = (1 + gs * hs / 2) * xp - 2 * x0 + (1 - gs * hs / 2) * xm - hs ^ 2 * f0 / ms := by
  field_simp
  ring

/-- The variance 2·ms·gs·kT/hs of the random force R, multiplied by (hs²/ms)², equals 4·g·hs²·kT/ms with g = gs·hs/2. This is the variance of the term hs²·R/ms on the right side of the recurrence, before division by 1+g. -/
theorem scaled_random_force_variance (hs ms kT gs : ℝ) (hhs : 0 < hs) (hms : 0 < ms) (hkT : 0 < kT) (hgs : 0 < gs) :
    (hs ^ 2 / ms) ^ 2 * (2 * ms * gs * kT / hs) = 4 * (gs * hs / 2) * hs ^ 2 * kT / ms := by
  field_simp
  ring

/-- In a BBK step, the following half-step velocity (xnext−x0)/hs equals 1 − gs·hs/2 times the central-difference velocity, plus the half kick hs·f0/(2·ms). -/
theorem half_step_velocity_from_central_velocity (hs ms gs xm x0 f0 xnext : ℝ) (hhs : 0 < hs) (hms : 0 < ms) (hgs : 0 < gs)
    (exnext : xnext = (2 * x0 - (1 - gs * hs / 2) * xm + hs ^ 2 * f0 / ms) / (1 + gs * hs / 2)) :
    (xnext - x0) / hs = (1 - gs * hs / 2) * (xnext - xm) / (2 * hs) + hs * f0 / (2 * ms) := by
  subst exnext
  field_simp
  ring

/-- In a BBK step, the central-difference velocity equals the sum of the preceding half-step velocity (x0−xm)/hs and the half kick hs·f0/(2·ms), divided by 1 + gs·hs/2. -/
theorem central_velocity_from_previous_half_step_velocity (hs ms gs xm x0 f0 xnext : ℝ) (hhs : 0 < hs) (hms : 0 < ms) (hgs : 0 < gs)
    (exnext : xnext = (2 * x0 - (1 - gs * hs / 2) * xm + hs ^ 2 * f0 / ms) / (1 + gs * hs / 2)) :
    (xnext - xm) / (2 * hs) = ((x0 - xm) / hs + hs * f0 / (2 * ms)) / (1 + gs * hs / 2) := by
  subst exnext
  field_simp
  ring

/-- The derivative of the central-difference velocity with respect to the current force f0, at fixed xm and x0, multiplied by the random-force variance 2·ms·gs·kT/hs, equals gs·kT/(1 + gs·hs/2). -/
theorem central_velocity_force_derivative_times_force_variance (hs ms kT gs xm x0 f0 : ℝ) (hhs : 0 < hs) (hms : 0 < ms) (hkT : 0 < kT) (hgs : 0 < gs) :
    deriv (fun f0 ↦ ((2 * x0 - (1 - gs * hs / 2) * xm + hs ^ 2 * f0 / ms) / (1 + gs * hs / 2) - xm) / (2 * hs)) f0 * 2 * ms * gs * kT / hs = gs * kT / (1 + gs * hs / 2) := by
  have hder : HasDerivAt (fun f0 ↦ ((2 * x0 - (1 - gs * hs / 2) * xm + hs ^ 2 * f0 / ms) / (1 + gs * hs / 2) - xm) / (2 * hs)) _ f0 :=
    ((((((hasDerivAt_id' _).const_mul (hs ^ 2)).div_const ms).const_add (2 * x0 - (1 - gs * hs / 2) * xm)).div_const (1 + gs * hs / 2)).sub_const xm).div_const (2 * hs)
  rw [hder.deriv]
  field_simp

/-- The damping factor a of the free particle's half-step velocity satisfies 1 − a² = 4·g/(1+g)². -/
theorem one_sub_damping_factor_squared (g a : ℝ) (hg : 0 < g) (ea : a = (1 - g) / (1 + g)) :
    1 - a ^ 2 = 4 * g / (1 + g) ^ 2 := by
  subst ea
  field_simp
  ring

/-- The damping factor a of the free particle's half-step velocity satisfies (1+a)/2 = 1/(1+g). -/
theorem mean_of_one_and_damping_factor (g a : ℝ) (hg : 0 < g) (ea : a = (1 - g) / (1 + g)) :
    (1 + a) / 2 = 1 / (1 + g) := by
  subst ea
  field_simp
  ring

/-- The characteristic polynomial (1+g)·z² − 2·(1 − W²/2)·z + (1−g) of the oscillator's noise-free recurrence has the value W² at z = 1, whatever the friction. -/
theorem oscillator_characteristic_polynomial_at_one (g W : ℝ) (hg : 0 < g) (hW : 0 < W) :
    (1 + g) * 1 ^ 2 - 2 * (1 - W ^ 2 / 2) * 1 + (1 - g) = W ^ 2 := by
  ring

/-- The characteristic polynomial of the oscillator's noise-free recurrence has the value 4 − W² at z = −1, whatever the friction. -/
theorem oscillator_characteristic_polynomial_at_neg_one (g W : ℝ) (hg : 0 < g) (hW : 0 < W) :
    (1 + g) * (-1) ^ 2 - 2 * (1 - W ^ 2 / 2) * (-1) + (1 - g) = 4 - W ^ 2 := by
  ring

/-- Take as the oscillator's discrete energy ms/2 times the squared half-step velocity plus ms·ws²/2 times the product of the two adjacent positions. Over one BBK step it changes by the friction term −ms·gs·hs·vh² plus the work hs·f0·vh of the random force f0. -/
theorem oscillator_discrete_energy_balance (hs ms ws gs xm x0 f0 xh vh : ℝ) (hhs : 0 < hs) (hms : 0 < ms) (hws : 0 < ws)
    (hgs : 0 < gs)
    (exh : xh = (2 * x0 - (1 - gs * hs / 2) * xm + hs ^ 2 * (f0 - ms * ws ^ 2 * x0) / ms) / (1 + gs * hs / 2))
    (evh : vh = (xh - xm) / (2 * hs)) :
    ms / 2 * ((xh - x0) / hs) ^ 2 + ms * ws ^ 2 / 2 * x0 * xh - ms / 2 * ((x0 - xm) / hs) ^ 2 - ms * ws ^ 2 / 2 * xm * x0 = (-ms) * gs * hs * vh ^ 2 + hs * f0 * vh := by
  subst evh exh
  field_simp
  ring

/-- With the half-step velocity u = (xp−x0)/hs and the midpoint y = (x0+xp)/2, the oscillator's discrete energy (ms/2)·u² + (ms·ws²/2)·x0·xp equals (ms/2)·(1 − ws²·hs²/4)·u² + (ms·ws²/2)·y². -/
theorem oscillator_discrete_energy_in_midpoint_form (hs ms ws x0 xp : ℝ) (hhs : 0 < hs) (hms : 0 < ms) (hws : 0 < ws) :
    ms / 2 * ((xp - x0) / hs) ^ 2 + ms * ws ^ 2 / 2 * x0 * xp = ms / 2 * (1 - ws ^ 2 * hs ^ 2 / 4) * ((xp - x0) / hs) ^ 2 + ms * ws ^ 2 / 2 * ((x0 + xp) / 2) ^ 2 := by
  field_simp
  ring

end TheBbkIntegratorForLangevinDynamics
